import Mathlib

/-!
# Preferential sputtering of a binary solid: cascade balance and emitted composition

Ions sputter a random solid of species A and B through a linear, isotropic cascade of elastic collisions with power-law scattering exponent m. En is a moving atom's energy, and tt is the fraction of the projectile's energy transferred in a collision. A species' flux spectrum times E^(−2m) is taken to be proportional to h(E) = 1/E².

cc and bb are the atomic fractions of A in the surface layer and the bulk. The partial yields obey Y_A/Y_B = ff·cc/(1 − cc), with preference factor ff = (M_B/M_A)^(2m)·(U_B/U_A)^(1−2m), where M denotes atomic masses and U surface binding energies. The emitted flux thus has A fraction g(cc) = ff·cc/(1 + (ff − 1)·cc). A uniform surface layer of constant thickness δ, without diffusion, obeys δ·d(cc)/dz = bb − g(cc), where z is the eroded depth. The theorems are algebraic steps within this model.
-/

open Real

namespace PreferentialSputteringOfABinarySolid

/-- For h(E) = 1/E², the gain term from atoms slowed to energy En by losing the fraction tt, minus the loss term from atoms colliding at En, is h(En/(1 − tt))/(1 − tt) − h(En) = −tt/En². -/
theorem scattering_gain_minus_loss_for_inverse_square_spectrum (En tt : ℝ) (hEn : 0 < En) (htt : 0 < tt) (hne : 1 - tt ≠ 0)
    (hne1 : (En / (1 - tt)) ^ 2 ≠ 0) :
    1 / (En / (1 - tt)) ^ 2 / (1 - tt) - 1 / En ^ 2 = (-tt) / En ^ 2 := by
  field_simp
  ring

/-- For h(E) = 1/E², the gain term from recoils set moving with energy En by atoms of energy En/tt is h(En/tt)/tt = tt/En². -/
theorem recoil_gain_for_inverse_square_spectrum (En tt : ℝ) (hEn : 0 < En) (htt : 0 < tt) :
    1 / (En / tt) ^ 2 / tt = tt / En ^ 2 := by
  field_simp

/-- The bulk fraction of A minus its fraction in the emitted flux, bb − g(cc), equals (bb − D·cc)/(1 + (ff − 1)·cc), where D = bb + ff·(1 − bb). -/
theorem bulk_minus_emitted_fraction_as_single_quotient (ff cc bb : ℝ) (hff : 0 < ff) (hcc : 0 < cc) (hbb : 0 < bb) (hne : 1 + (ff - 1) * cc ≠ 0) :
    bb - ff * cc / (1 + (ff - 1) * cc) = (bb - (bb + ff * (1 - bb)) * cc) / (1 + (ff - 1) * cc) := by
  grind

/-- When the surface layer has the bulk composition, the fraction of A in the emitted flux differs from the bulk fraction by g(bb) − bb = (ff − 1)·bb·(1 − bb)/(1 + (ff − 1)·bb). -/
theorem emitted_excess_when_surface_has_bulk_composition (ff bb : ℝ) (hff : 0 < ff) (hbb : 0 < bb) (hne : 1 + (ff - 1) * bb ≠ 0) :
    ff * bb / (1 + (ff - 1) * bb) - bb = (ff - 1) * bb * (1 - bb) / (1 + (ff - 1) * bb) := by
  grind

/-- When the surface and bulk fractions of A both equal 1/(1 + √ff), the fraction of A in the emitted flux minus the bulk fraction equals (√ff − 1)/(√ff + 1). -/
theorem emitted_excess_at_bulk_fraction_one_over_one_plus_sqrt_preference (ff : ℝ) (hff : 0 < ff) (hne : 1 + (ff - 1) * (1 / (1 + √ff)) ≠ 0) :
    ff * (1 / (1 + √ff)) / (1 + (ff - 1) * (1 / (1 + √ff))) - 1 / (1 + √ff) = (√ff - 1) / (√ff + 1) := by
  grind

end PreferentialSputteringOfABinarySolid
